import Mathlib

/-!
# Spin-allowed bands of octahedral Ni²⁺ in MgO

Ni²⁺ in MgO has two d holes with parallel spins in a rigid octahedral site. The orbitals are pure d, the Coulomb interaction has free-ion symmetry, and spin-orbit coupling is neglected. A hole in t₂ costs d = 10Dq more than a hole in e, and b is the Racah parameter B. Energies are wavenumbers measured from the A₂ ground state, and the T₂ level lies at d.

One component of the two T₁ levels is built from two pair states: one hole in e and one in t₂, with diagonal energy d + 12b, and both holes in t₂, with diagonal energy 2d + 3b. Their coupling is −6b. The lower and upper T₁ energies are n2s and n3s, and Ss = n3s − n2s is their separation.
-/

open Real

namespace SpinAllowedBandsOfOctahedralNi

/-- The square of the separation between the two T₁ levels is d² − 18db + (15b)². -/
theorem t1_separation_squared (d b Ss : ℝ) (hd : 0 < d) (hb : 0 < b) (eSs : Ss = √((d - 9 * b) ^ 2 + (12 * b) ^ 2)) :
    Ss ^ 2 = d ^ 2 - 18 * d * b + (15 * b) ^ 2 := by
  subst eSs
  rw [Real.sq_sqrt (by positivity)]
  ring

/-- The two T₁ transition energies together exceed three times the T₂ transition energy by 15b. -/
theorem band_sum_rule (d b Ss n2s n3s : ℝ) (hd : 0 < d) (hb : 0 < b)
    (eSs : Ss = √((d - 9 * b) ^ 2 + (12 * b) ^ 2)) (en2s : n2s = (3 * d + 15 * b - Ss) / 2)
    (en3s : n3s = (3 * d + 15 * b + Ss) / 2) :
    n2s + n3s - 3 * d = 15 * b := by
  subst en3s en2s eSs
  ring

/-- In the lower T₁ state, with amplitudes 6b for the pair with one t₂ hole and d + 12b − n2s for the pair with two, the normalised weight of the latter pair is (1 − (d − 9b)/Ss)/2. -/
theorem lower_t1_weight_of_two_t2_holes (d b Ss n2s : ℝ) (hd : 0 < d) (hb : 0 < b)
    (hne : (6 * b) ^ 2 + (d + 12 * b - n2s) ^ 2 ≠ 0) (hne1 : Ss ≠ 0)
    (eSs : Ss = √((d - 9 * b) ^ 2 + (12 * b) ^ 2)) (en2s : n2s = (3 * d + 15 * b - Ss) / 2) :
    (d + 12 * b - n2s) ^ 2 / ((6 * b) ^ 2 + (d + 12 * b - n2s) ^ 2) = (1 - (d - 9 * b) / Ss) / 2 := by
  subst en2s eSs
  grind

/-- At fixed b, the derivative of the lower T₁ energy with respect to the splitting d is 1 + (1 − (d − 9b)/Ss)/2. -/
theorem lower_t1_energy_slope_in_splitting (d b Ss : ℝ) (hd : 0 < d) (hb : 0 < b) (hne : Ss ≠ 0)
    (eSs : Ss = √((d - 9 * b) ^ 2 + (12 * b) ^ 2)) :
    deriv (fun d ↦ (3 * d + 15 * b - √((d - 9 * b) ^ 2 + (12 * b) ^ 2)) / 2) d = 1 + (1 - (d - 9 * b) / Ss) / 2 := by
  subst eSs
  have hder : HasDerivAt (fun d ↦ (3 * d + 15 * b - √((d - 9 * b) ^ 2 + (12 * b) ^ 2)) / 2) _ d :=
    ((((hasDerivAt_id' _).const_mul 3).add_const (15 * b)).fun_sub (((((hasDerivAt_id' _).sub_const (9 * b)).fun_pow 2).add_const ((12 * b) ^ 2)).sqrt (by positivity))).div_const 2
  rw [hder.deriv]
  ring

end SpinAllowedBandsOfOctahedralNi
